import Mathlib

/-!
# Two antiparallel-coupled magnetic layers in a field

Two magnetic layers with uniform in-plane moments share an easy axis and are coupled antiparallel. In a field H, two identical layers have anisotropy field Hk and coupling field HJ, the field one layer exerts on the other. Here t = cos²ψ, where ψ is the angle between the easy axis and the bisector of the moments. The reduced energy is the energy per area divided by μ₀ × magnetisation × layer thickness, minimised over the opening angle of the moments at fixed ψ.

For layers of unequal thickness, with H along the easy axis, a and b are the coupling fields on the thicker and the thinner layer, and k is the anisotropy field. The moments stand at angles θ₁ (thicker) and θ₂ (thinner) to the field, with q = −sin θ₂/sin θ₁, g1 = cos θ₁/H, g2 = cos θ₂/H and Sq = aq + b/q − k.
-/

open Real

namespace TwoAntiparallelCoupledMagneticLayersIn

/-- For a field along the easy axis, the derivative of the reduced energy with respect to t is Hk − H²(2HJ + Hk)/(2HJ + Hk − 2Hk t)². -/
theorem deriv_reduced_energy_easy_axis (Hk HJ H t : ℝ) (hHk : 0 < Hk) (hHJ : 0 < HJ) (hH : 0 < H) (ht : 0 < t)
    (hne : 2 * HJ + Hk - 2 * Hk * t ≠ 0) (hne1 : (2 * HJ + Hk - 2 * Hk * t) ^ 2 ≠ 0) :
    deriv (fun t ↦ (-HJ) + Hk * t - H ^ 2 * t / (2 * HJ + Hk - 2 * Hk * t)) t = Hk - H ^ 2 * (2 * HJ + Hk) / (2 * HJ + Hk - 2 * Hk * t) ^ 2 := by
  have hder : HasDerivAt (fun t ↦ (-HJ) + Hk * t - H ^ 2 * t / (2 * HJ + Hk - 2 * Hk * t)) _ t :=
    (((hasDerivAt_id' _).const_mul Hk).const_add (-HJ)).fun_sub (((hasDerivAt_id' _).const_mul (H ^ 2)).fun_div (((hasDerivAt_id' _).const_mul (2 * Hk)).const_sub (2 * HJ + Hk)) hne)
  rw [hder.deriv]
  ring

/-- The square of the easy-axis saturation field 2HJ − Hk exceeds the square of the spin-flop field √(Hk(Hk + 2HJ)) by 2HJ(2HJ − 3Hk), a difference that may have either sign. -/
theorem saturation_sq_sub_spin_flop_sq (Hk HJ : ℝ) (hHk : 0 < Hk) (hHJ : 0 < HJ) :
    (2 * HJ - Hk) ^ 2 - Hk * (Hk + 2 * HJ) = 2 * HJ * (2 * HJ - 3 * Hk) := by
  ring

/-- For a field along the hard axis, the derivative of the reduced energy with respect to t is Hk + H²(2HJ − Hk)/(2HJ + Hk − 2Hk t)². -/
theorem deriv_reduced_energy_hard_axis (Hk HJ H t : ℝ) (hHk : 0 < Hk) (hHJ : 0 < HJ) (hH : 0 < H) (ht : 0 < t)
    (hne : 2 * HJ + Hk - 2 * Hk * t ≠ 0) (hne1 : (2 * HJ + Hk - 2 * Hk * t) ^ 2 ≠ 0) :
    deriv (fun t ↦ (-HJ) + Hk * t - H ^ 2 * (1 - t) / (2 * HJ + Hk - 2 * Hk * t)) t = Hk + H ^ 2 * (2 * HJ - Hk) / (2 * HJ + Hk - 2 * Hk * t) ^ 2 := by
  have hder : HasDerivAt (fun t ↦ (-HJ) + Hk * t - H ^ 2 * (1 - t) / (2 * HJ + Hk - 2 * Hk * t)) _ t :=
    (((hasDerivAt_id' _).const_mul Hk).const_add (-HJ)).fun_sub ((((hasDerivAt_id' _).const_sub 1).const_mul (H ^ 2)).fun_div (((hasDerivAt_id' _).const_mul (2 * Hk)).const_sub (2 * HJ + Hk)) hne)
  rw [hder.deriv]
  ring

/-- The closed formulas for g1 and g2 in a canted state satisfy the torque balance of the thicker layer, (aq − k) g1 + a g2 = 1. -/
theorem canted_solution_satisfies_thicker_layer_balance (a b k q Sq g1 g2 : ℝ) (ha : 0 < a) (hb : 0 < b) (hk : 0 < k) (hq : 0 < q)
    (hne : k * Sq ≠ 0) (eSq : Sq = a * q + b / q - k) (eg1 : g1 = (a + k - b / q) / (k * Sq))
    (eg2 : g2 = (b + k - a * q) / (k * Sq)) :
    (a * q - k) * g1 + a * g2 = 1 := by
  subst eg2 eg1 eSq
  grind

/-- The same formulas for g1 and g2 satisfy the torque balance of the thinner layer, b g1 + (b/q − k) g2 = 1. -/
theorem canted_solution_satisfies_thinner_layer_balance (a b k q Sq g1 g2 : ℝ) (ha : 0 < a) (hb : 0 < b) (hk : 0 < k) (hq : 0 < q)
    (hne : k * Sq ≠ 0) (eSq : Sq = a * q + b / q - k) (eg1 : g1 = (a + k - b / q) / (k * Sq))
    (eg2 : g2 = (b + k - a * q) / (k * Sq)) :
    b * g1 + (b / q - k) * g2 = 1 := by
  subst eg2 eg1 eSq
  grind

end TwoAntiparallelCoupledMagneticLayersIn
